import Mathlib

/-!
# Sensitivity of the domain permittivity inferred from a ferroelectric wall

A flat tail-to-tail domain wall in a p-type ferroelectric oxide is screened by holes. The field follows the Landau law E = αD + βD³ with α < 0 < β, and the domains far away are field-free. The holes form a zero-temperature gas in one parabolic band, in the Thomas–Fermi approximation, with no ionised acceptors. The relative permittivity of a domain is then ε_c = 5e²Nw/(64ε₀JU), where J ≈ 0.830 is a fixed number from the shape of the hole profile.

In the theorems, Ns is the number N of holes per wall area, ws the full width w of the hole density at half maximum, and Us the depth U of the holes' potential well. They are measured with a fixed length unit L and the energy unit e²/(ε₀JL), so that ε_c = 5·Ns·ws/(64·Us).
-/

open Real

namespace SensitivityOfTheDomainPermittivityInferred

/-- At fixed wall width and well depth, the inferred permittivity changes by the same relative amount as the number of holes per wall area, to first order. -/
theorem permittivity_log_sensitivity_to_hole_number (Us Ns ws : ℝ) (hUs : 0 < Us) (hNs : 0 < Ns) (hws : 0 < ws) :
    Ns * deriv (fun Ns ↦ log (5 * Ns * ws / (64 * Us))) Ns = 1 := by
  have hder : HasDerivAt (fun Ns ↦ log (5 * Ns * ws / (64 * Us))) _ Ns :=
    ((((hasDerivAt_id' _).const_mul 5).mul_const ws).div_const (64 * Us)).log (by positivity)
  rw [hder.deriv]
  field_simp

/-- At fixed hole number per area and well depth, the inferred permittivity changes by the same relative amount as the width of the hole profile, to first order. -/
theorem permittivity_log_sensitivity_to_wall_width (Us Ns ws : ℝ) (hUs : 0 < Us) (hNs : 0 < Ns) (hws : 0 < ws) :
    ws * deriv (fun ws ↦ log (5 * Ns * ws / (64 * Us))) ws = 1 := by
  have hder : HasDerivAt (fun ws ↦ log (5 * Ns * ws / (64 * Us))) _ ws :=
    (((hasDerivAt_id' _).const_mul (5 * Ns)).div_const (64 * Us)).log (by positivity)
  rw [hder.deriv]
  field_simp

/-- At fixed hole number per area and wall width, a small relative change in the well depth changes the inferred permittivity by the opposite relative amount, to first order. -/
theorem permittivity_log_sensitivity_to_well_depth (Us Ns ws : ℝ) (hUs : 0 < Us) (hNs : 0 < Ns) (hws : 0 < ws) :
    Us * deriv (fun Us ↦ log (5 * Ns * ws / (64 * Us))) Us = -1 := by
  have hder : HasDerivAt (fun Us ↦ log (5 * Ns * ws / (64 * Us))) _ Us :=
    ((hasDerivAt_const _ (5 * Ns * ws)).fun_div ((hasDerivAt_id' _).const_mul 64) (by positivity)).log (by positivity)
  rw [hder.deriv]
  field_simp
  ring

end SensitivityOfTheDomainPermittivityInferred
